import Mathlib

/-!
# Variance Ratio of Two Observables and Gate-Length Sensitivity of a FinFET Threshold

Two observables respond linearly to two independent parameters with variances v1 and v2, both positive. The sensitivity Sij is the change of observable i per unit change of parameter j, so observable i has the variance Si1²·v1 + Si2²·v2. S11 and S12 are nonzero. A = S21²/S11² and B = S22²/S12² are the squared sensitivity ratios for the first and the second parameter, and wt is the share of the first observable's variance that comes from the first parameter.

One example of an observable is the threshold voltage of an n-channel FinFET. In the model used here, its gate-length-dependent term is −kx·exp(−Lx/(2·lx)), where Lx is the gate length, 2·lx is the decay length of the exponential, and kx is a positive voltage, constant at fixed drain voltage.
-/

open Real

namespace VarianceRatioOfTwoObservablesAnd

/-- The ratio of the second observable's variance to the first's is the weighted mean of A and B, with weights wt and 1 − wt. -/
theorem variance_ratio_eq_weighted_mean (S11 S12 S21 S22 v1 v2 A B wt : ℝ) (hv1 : 0 < v1) (hv2 : 0 < v2) (hne : S11 ^ 2 ≠ 0)
    (hne1 : S12 ^ 2 ≠ 0) (hne2 : S11 ^ 2 * v1 + S12 ^ 2 * v2 ≠ 0)
    (eA : A = S21 ^ 2 / S11 ^ 2) (eB : B = S22 ^ 2 / S12 ^ 2)
    (ewt : wt = S11 ^ 2 * v1 / (S11 ^ 2 * v1 + S12 ^ 2 * v2)) :
    (S21 ^ 2 * v1 + S22 ^ 2 * v2) / (S11 ^ 2 * v1 + S12 ^ 2 * v2) = wt * A + (1 - wt) * B := by
  subst ewt eB eA
  grind

/-- The derivative of the threshold term −kx·exp(−Lx/(2·lx)) with respect to the gate length Lx is kx/(2·lx)·exp(−Lx/(2·lx)). -/
theorem deriv_threshold_term_wrt_gate_length (Lx lx kx : ℝ) (hLx : 0 < Lx) (hlx : 0 < lx) (hkx : 0 < kx) :
    deriv (fun Lx ↦ (-kx) * exp ((-Lx) / (2 * lx))) Lx = kx / (2 * lx) * exp ((-Lx) / (2 * lx)) := by
  have hder : HasDerivAt (fun Lx ↦ (-kx) * exp ((-Lx) / (2 * lx))) _ Lx :=
    ((hasDerivAt_id' _).fun_neg.div_const (2 * lx)).exp.const_mul (-kx)
  rw [hder.deriv]
  ring

end VarianceRatioOfTwoObservablesAnd
